import Mathlib

/-!
# Boltzmann occupation and the zero-voltage slope of the current density at a metal–semiconductor contact

Electrons cross a contact between a metal and an n-type semiconductor, with a thin interlayer between them. Their occupation is approximated by the Boltzmann factor exp(−x) in place of the Fermi function 1/(exp(x) + 1), where x is the electron energy above the Fermi level divided by k_BT.

A voltage v raises the Fermi level of the semiconductor by qv above that of the metal, where q > 0 is the elementary charge. The net current density, counted positive for electrons going into the metal, is assumed to have the form j0·exp(a·v)·(exp(v/vt) − 1). Here j0 > 0 is the current density flowing in one direction at zero voltage, vt = k_BT/q > 0 is the thermal voltage, and a > 0 is the relative rate at which the prefactor j0·exp(a·v) changes with v.
-/

open Real

namespace BoltzmannOccupationAndTheZeroVoltage

/-- The Boltzmann factor exceeds the Fermi function by the fraction exp(−x) of the Fermi function. -/
theorem boltzmann_excess_relative_to_fermi (x : ℝ) :
    (exp (-x) - 1 / (exp x + 1)) * (exp x + 1) = exp (-x) := by
  simp only [Real.exp_add, Real.exp_sub, Real.exp_neg]
  field_simp
  ring

/-- For the assumed form of the current density, the derivative with respect to the voltage v at v = 0 is j0/vt, whatever the value of a > 0. -/
theorem deriv_current_density_at_zero_voltage (a j0 vt : ℝ) (ha : 0 < a) (hj0 : 0 < j0) (hvt : 0 < vt) :
    deriv (fun v ↦ j0 * exp (a * v) * (exp (v / vt) - 1)) 0 = j0 / vt := by
  have hder : HasDerivAt (fun v ↦ j0 * exp (a * v) * (exp (v / vt) - 1)) _ 0 :=
    (((hasDerivAt_id' _).const_mul a).exp.const_mul j0).fun_mul (((hasDerivAt_id' _).div_const vt).exp.sub_const 1)
  rw [hder.deriv]
  simp
  ring

end BoltzmannOccupationAndTheZeroVoltage
